import Mathlib

/-!
# Backside reveal of copper vias: remaining liner and etch window

Copper vias buried in a silicon wafer are revealed by etching its back. Silicon recedes at a constant rate. Once uncovered, a via tip's oxide liner, of initial thickness tl, recedes sv times more slowly (selectivity sv > 1). Protrusion p is measured from the silicon surface to the tip liner's original outer face. For 0 ≤ p ≤ sv·tl, the remaining liner is tl−p/sv, and the step from silicon to eroded liner top is hv = p(1−1/sv).

A via is accepted if p lies between the least useful protrusion pv and the budget bv = sv·(tl−reserve), where reserve is the liner thickness that must remain. The initial silicon cover over the tips ranges from cv to cv+dd. If local etch rates deviate from nominal by at most the fraction uv < 1, at unchanged selectivity, acceptance is guaranteed for nominal etch depths (nominal rate × time) from (cv+dd+pv)/(1−uv) to (cv+bv)/(1+uv).
-/

open Real

namespace BacksideRevealOfCopperViasRemaining

/-- Substituting the protrusion p = hv·sv/(sv − 1) into the remaining tip liner thickness tl − p/sv gives tl − hv/(sv − 1), where hv is the step height. -/
theorem remaining_liner_in_terms_of_step_height (tl hv sv : ℝ) (htl : 0 < tl) (hhv : 0 < hv) (hsv : 0 < sv) (hne : sv - 1 ≠ 0) :
    tl - hv * sv / (sv - 1) / sv = tl - hv / (sv - 1) := by
  field_simp

/-- For an uneven etch rate, the upper edge (cv + bv)/(1 + uv) of the guaranteed window of nominal etch depths minus its lower edge (cv + dd + pv)/(1 − uv) equals ((1 − uv)·bv − (1 + uv)·(pv + dd) − 2·uv·cv)/(1 − uv²). -/
theorem guaranteed_window_width_for_uneven_etch_rate (cv dd pv bv uv : ℝ) (hcv : 0 < cv) (hdd : 0 < dd) (hpv : 0 < pv) (hbv : 0 < bv)
    (huv : 0 < uv) (hne : 1 - uv ≠ 0) (hne1 : 1 - uv ^ 2 ≠ 0) :
    (cv + bv) / (1 + uv) - (cv + dd + pv) / (1 - uv) = ((1 - uv) * bv - (1 + uv) * (pv + dd) - 2 * uv * cv) / (1 - uv ^ 2) := by
  field_simp
  ring

end BacksideRevealOfCopperViasRemaining
